import Mathlib

/-!
# Piezoelectric response and bowing in a strained wurtzite alloy layer

A uniform wurtzite layer grows along its c axis (axis 3) on a thick substrate, with its top surface free of stress. s is the strain along each of the two in-plane axes, t3 the vertical strain, t3r its relaxed value, Ef the field along axis 3 and sig1 the in-plane stress. c11, c12, c13, c33 are elastic constants, e31, e33 piezoelectric constants, kap the permittivity at fixed strain and ps the spontaneous polarisation. The electric enthalpy is per unstrained volume.

The layer is an alloy of compounds G and B with fraction x of B, on a substrate of G. Its in-plane strain is mis·x, with mis = (a_G − a_B)/a_G from the in-plane lattice constants. KG and KB are the values of 2(e31 − e33·c13/c33) for G and B, interpolated linearly in x. The elastic and piezoelectric constants, kap, x, mis, KG and KB are taken as positive.
-/

open Real

namespace PiezoelectricResponseAndBowingInA

/-- At the vertical strain t3r = (e33·Ef − 2·c13·s)/c33, the derivative of the electric enthalpy with respect to vertical strain is zero, at fixed in-plane strain and field. -/
theorem enthalpy_stationary_at_relaxed_vertical_strain (s Ef ps c11 c12 c13 c33 e31 e33 kap t3r : ℝ) (hc11 : 0 < c11) (hc12 : 0 < c12)
    (hc13 : 0 < c13) (hc33 : 0 < c33) (he31 : 0 < e31) (he33 : 0 < e33) (hkap : 0 < kap)
    (et3r : t3r = (e33 * Ef - 2 * c13 * s) / c33) :
    deriv (fun t3 ↦ (c11 + c12) * s ^ 2 + 2 * c13 * s * t3 + c33 * t3 ^ 2 / 2 - (2 * e31 * s + e33 * t3) * Ef - kap * Ef ^ 2 / 2 - ps * Ef) t3r = 0 := by
  subst et3r
  have hder : HasDerivAt (fun t3 ↦ (c11 + c12) * s ^ 2 + 2 * c13 * s * t3 + c33 * t3 ^ 2 / 2 - (2 * e31 * s + e33 * t3) * Ef - kap * Ef ^ 2 / 2 - ps * Ef) _ ((e33 * Ef - 2 * c13 * s) / c33) :=
    ((((((hasDerivAt_id' _).const_mul (2 * c13 * s)).const_add ((c11 + c12) * s ^ 2)).fun_add ((((hasDerivAt_id' _).fun_pow 2).const_mul c33).div_const 2)).fun_sub ((((hasDerivAt_id' _).const_mul e33).const_add (2 * e31 * s)).mul_const Ef)).sub_const (kap * Ef ^ 2 / 2)).sub_const (ps * Ef)
  rw [hder.deriv]
  grind

/-- Half the derivative of the electric enthalpy with respect to the in-plane strain s, at fixed vertical strain and field, is the in-plane stress (c11 + c12)·s + c13·t3 − e31·Ef. -/
theorem in_plane_stress_from_enthalpy (s t3 Ef ps c11 c12 c13 c33 e31 e33 kap sig1 : ℝ) (hc11 : 0 < c11) (hc12 : 0 < c12)
    (hc13 : 0 < c13) (hc33 : 0 < c33) (he31 : 0 < e31) (he33 : 0 < e33) (hkap : 0 < kap)
    (esig1 : sig1 = (c11 + c12) * s + c13 * t3 - e31 * Ef) :
    deriv (fun s ↦ (c11 + c12) * s ^ 2 + 2 * c13 * s * t3 + c33 * t3 ^ 2 / 2 - (2 * e31 * s + e33 * t3) * Ef - kap * Ef ^ 2 / 2 - ps * Ef) s / 2 = sig1 := by
  subst esig1
  have hder : HasDerivAt (fun s ↦ (c11 + c12) * s ^ 2 + 2 * c13 * s * t3 + c33 * t3 ^ 2 / 2 - (2 * e31 * s + e33 * t3) * Ef - kap * Ef ^ 2 / 2 - ps * Ef) _ s :=
    (((((((hasDerivAt_id' _).fun_pow 2).const_mul (c11 + c12)).fun_add (((hasDerivAt_id' _).const_mul (2 * c13)).mul_const t3)).add_const (c33 * t3 ^ 2 / 2)).fun_sub ((((hasDerivAt_id' _).const_mul (2 * e31)).add_const (e33 * t3)).mul_const Ef)).sub_const (kap * Ef ^ 2 / 2)).sub_const (ps * Ef)
  rw [hder.deriv]
  ring

/-- With the vertical strain at its relaxed value and the in-plane strain fixed, the derivative of the in-plane stress with respect to the field is −(e31 − e33·c13/c33). -/
theorem relaxed_in_plane_stress_deriv_field (s Ef c11 c12 c13 c33 e31 e33 : ℝ) (hc11 : 0 < c11) (hc12 : 0 < c12) (hc13 : 0 < c13)
    (hc33 : 0 < c33) (he31 : 0 < e31) (he33 : 0 < e33) :
    deriv (fun Ef ↦ (c11 + c12) * s + c13 * ((e33 * Ef - 2 * c13 * s) / c33) - e31 * Ef) Ef = -(e31 - e33 * c13 / c33) := by
  have hder : HasDerivAt (fun Ef ↦ (c11 + c12) * s + c13 * ((e33 * Ef - 2 * c13 * s) / c33) - e31 * Ef) _ Ef :=
    ((((((hasDerivAt_id' _).const_mul e33).sub_const (2 * c13 * s)).div_const c33).const_mul c13).const_add ((c11 + c12) * s)).fun_sub ((hasDerivAt_id' _).const_mul e31)
  rw [hder.deriv]
  ring

/-- The straight line x·mis·KB between the end compounds, minus the bowing term b·x·(1 − x) with b = mis·(KB − KG), equals the piezoelectric polarisation mis·x·(KG + (KB − KG)·x). -/
theorem chord_minus_bowing_eq_polarisation (x KG KB mis : ℝ) (hx : 0 < x) (hKG : 0 < KG) (hKB : 0 < KB) (hmis : 0 < mis) :
    x * mis * KB - mis * (KB - KG) * x * (1 - x) = mis * x * (KG + (KB - KG) * x) := by
  ring

end PiezoelectricResponseAndBowingInA
